import Mathlib

/-!
# Local and emitted temperatures at an interface, and carriers in a uniform temperature gradient

Heat carriers cross a plane between solids 1 and 2; energy is linear in temperature.

First theorem: carriers arrive, evenly over directions, at emitted temperatures Ta (side 1) and Tb (side 2), in two frequency bands that exchange no energy. The first band holds heat-capacity shares w1 and w2 on these sides. Scattering is diffuse: the bands' transmissions are pa, pb from 1 to 2 and 1−pa, 1−pb back. The local temperatures loc1, loc2 (energy density over heat capacity) average the arriving and departing temperatures; their expressions are premises.

Second theorem: one solid has local temperature T = Ta−grad·z at position z, so grad is −dT/dz and Ta is the temperature at z=0. Carriers have speed v1 and relaxation time tau; theta is the equivalent temperature of those with direction cosine x to the z axis.
-/

open Real

namespace LocalAndEmittedTemperaturesAtAn

/-- If each local temperature is shifted from its side's emitted temperature toward the other side's by (Ta − Tb)/2 times that side's heat-capacity-weighted transmission, then for Ta ≠ Tb the ratio of the local difference loc1 − loc2 to the emitted difference Ta − Tb is (1 − (w1 − w2)(pa − pb))/2. -/
theorem two_band_ratio_of_local_to_emitted_temperature_difference (Ta Tb w1 w2 pa pb loc1 loc2 : ℝ) (hTa : 0 < Ta) (hTb : 0 < Tb) (hw1 : 0 < w1)
    (hw2 : 0 < w2) (hpa : 0 < pa) (hpb : 0 < pb) (hne : Ta - Tb ≠ 0)
    (eloc1 : loc1 = Ta - (w1 * pa + (1 - w1) * pb) * (Ta - Tb) / 2)
    (eloc2 : loc2 = Tb + (w2 * (1 - pa) + (1 - w2) * (1 - pb)) * (Ta - Tb) / 2) :
    (loc1 - loc2) / (Ta - Tb) = (1 - (w1 - w2) * (pa - pb)) / 2 := by
  subst eloc2 eloc1
  field_simp
  ring

/-- In the uniform gradient T = Ta − grad·z, the carrier temperature theta = T + v1·tau·grad·x satisfies the steady grey Boltzmann equation v1·x·∂theta/∂z = (T − theta)/tau. This is stated for positive x, z, grad, Ta, v1 and tau. -/
theorem linear_profile_solves_steady_grey_boltzmann_equation (v1 Ta x grad tau z theta : ℝ) (hv1 : 0 < v1) (hTa : 0 < Ta) (hx : 0 < x)
    (hgrad : 0 < grad) (htau : 0 < tau) (hz : 0 < z)
    (etheta : theta = Ta - grad * z + v1 * tau * grad * x) :
    v1 * x * deriv (fun z ↦ Ta - grad * z + v1 * tau * grad * x) z = (Ta - grad * z - theta) / tau := by
  subst etheta
  have hder : HasDerivAt (fun z ↦ Ta - grad * z + v1 * tau * grad * x) _ z :=
    (((hasDerivAt_id' _).const_mul grad).const_sub Ta).add_const (v1 * tau * grad * x)
  rw [hder.deriv]
  field_simp
  ring

end LocalAndEmittedTemperaturesAtAn
